import Mathlib

/-!
# Measured transconductance of a transistor with source and drain resistance

A molybdenum disulfide transistor is contacted by probes. Rs and Rd are the total probe and access resistances at source and drain. Signals are slow enough to neglect displacement current, the gate draws no current, there is no body effect, and both resistances are independent of bias. The current I runs from drain to source. At the actual internal bias, gm and gd are the partial derivatives of I with respect to the internal gate-source and drain-source voltages. The applied gate and drain voltages are measured from the outer terminal of the source probe. G is the derivative of I with respect to the applied gate voltage at fixed applied drain voltage, and Gout is the derivative with respect to the applied drain voltage at fixed applied gate voltage. The circuit gives G = gm/(1 + gm·Rs + gd·(Rs + Rd)) and Gout = gd/(1 + gm·Rs + gd·(Rs + Rd)).
-/

open Real

namespace MeasuredTransconductanceOfATransistorWith

/-- With the circuit formulas for the measured transconductance G and output conductance Gout, the intrinsic transconductance gm equals G divided by 1 − G·Rs − Gout·(Rs + Rd). -/
theorem intrinsic_transconductance_from_measured_conductances (gm gd Rs Rd G Gout : ℝ) (hgm : 0 < gm) (hgd : 0 < gd) (hRs : 0 < Rs) (hRd : 0 < Rd)
    (hne : 1 - G * Rs - Gout * (Rs + Rd) ≠ 0) (eG : G = gm / (1 + gm * Rs + gd * (Rs + Rd)))
    (eGout : Gout = gd / (1 + gm * Rs + gd * (Rs + Rd))) :
    G / (1 - G * Rs - Gout * (Rs + Rd)) = gm := by
  subst eGout eG
  field_simp
  ring

/-- At gd = 0, the derivative of the measured transconductance with respect to gd, divided by the measured transconductance there, is −(Rs + Rd)/(1 + gm·Rs). The intrinsic transconductance and both resistances are held fixed. -/
theorem relative_slope_of_measured_transconductance_at_zero_gd (gm Rs Rd : ℝ) (hgm : 0 < gm) (hRs : 0 < Rs) (hRd : 0 < Rd)
    (hne : gm / (1 + gm * Rs + 0 * (Rs + Rd)) ≠ 0) (hne1 : 1 + gm * Rs + 0 * (Rs + Rd) ≠ 0) :
    deriv (fun gd ↦ gm / (1 + gm * Rs + gd * (Rs + Rd))) 0 / (gm / (1 + gm * Rs + 0 * (Rs + Rd))) = (-(Rs + Rd)) / (1 + gm * Rs) := by
  have hder : HasDerivAt (fun gd ↦ gm / (1 + gm * Rs + gd * (Rs + Rd))) _ 0 :=
    (hasDerivAt_const _ gm).fun_div (((hasDerivAt_id' _).mul_const (Rs + Rd)).const_add (1 + gm * Rs)) (by positivity)
  rw [hder.deriv]
  field_simp
  ring

/-- At Rs = 0, the derivative of the measured transconductance with respect to Rs, divided by the measured transconductance there, is −(gm + gd)/(1 + gd·Rd). Both intrinsic conductances and the drain resistance are held fixed. -/
theorem relative_slope_of_measured_transconductance_at_zero_source_resistance (gm gd Rd : ℝ) (hgm : 0 < gm) (hgd : 0 < gd) (hRd : 0 < Rd)
    (hne : gm / (1 + gm * 0 + gd * (0 + Rd)) ≠ 0) (hne1 : 1 + gm * 0 + gd * (0 + Rd) ≠ 0) :
    deriv (fun Rs ↦ gm / (1 + gm * Rs + gd * (Rs + Rd))) 0 / (gm / (1 + gm * 0 + gd * (0 + Rd))) = (-(gm + gd)) / (1 + gd * Rd) := by
  have hder : HasDerivAt (fun Rs ↦ gm / (1 + gm * Rs + gd * (Rs + Rd))) _ 0 :=
    (hasDerivAt_const _ gm).fun_div ((((hasDerivAt_id' _).const_mul gm).const_add 1).fun_add (((hasDerivAt_id' _).add_const Rd).const_mul gd)) (by positivity)
  rw [hder.deriv]
  field_simp
  ring

/-- At Rd = 0, the derivative of the measured transconductance with respect to Rd, divided by the measured transconductance there, is −gd/(1 + (gm + gd)·Rs). Both intrinsic conductances and the source resistance are held fixed. -/
theorem relative_slope_of_measured_transconductance_at_zero_drain_resistance (gm gd Rs : ℝ) (hgm : 0 < gm) (hgd : 0 < gd) (hRs : 0 < Rs)
    (hne : gm / (1 + gm * Rs + gd * (Rs + 0)) ≠ 0) (hne1 : 1 + gm * Rs + gd * (Rs + 0) ≠ 0) :
    deriv (fun Rd ↦ gm / (1 + gm * Rs + gd * (Rs + Rd))) 0 / (gm / (1 + gm * Rs + gd * (Rs + 0))) = (-gd) / (1 + (gm + gd) * Rs) := by
  have hder : HasDerivAt (fun Rd ↦ gm / (1 + gm * Rs + gd * (Rs + Rd))) _ 0 :=
    (hasDerivAt_const _ gm).fun_div ((((hasDerivAt_id' _).const_add Rs).const_mul gd).const_add (1 + gm * Rs)) (by positivity)
  rw [hder.deriv]
  field_simp
  ring

end MeasuredTransconductanceOfATransistorWith
